import Mathlib

/-!
# Lattice misfit of a c-plane nitride on c-plane sapphire

A c-plane nitride film lies on c-plane sapphire. Seen along c, the aluminium columns of sapphire form a triangular net, turned by 30° from the sapphire lattice, with a spacing of 1/√3 times the sapphire lattice constant. The misfit is the free film's lattice constant divided by the spacing it is matched to, minus 1. With r the ratio of the in-plane lattice constants, unstrained nitride to sapphire, it is r − 1 in the parallel registry (cell on cell) and √3·r − 1 in the rotated registry (film on aluminium net).

i1 and j1 are the coefficients of a net vector in two basis vectors of equal length at 120°. For an AlN–GaN alloy, y is the aluminium fraction, and lA, lB and ls are the in-plane lattice constants of AlN, GaN and sapphire. The alloy's lattice constant is taken as linear in y (Vegard's law).
-/

open Real

namespace LatticeMisfitOfACPlane

/-- The squared length of a vector of the aluminium net, in units of the squared net spacing, equals (i1 − j1/2)² plus three quarters of j1². -/
theorem net_vector_sq_length_eq_sum_of_squares (i1 j1 : ℝ) :
    i1 ^ 2 - i1 * j1 + j1 ^ 2 = (i1 - j1 / 2) ^ 2 + 3 * j1 ^ 2 / 4 := by
  ring

/-- The squared misfit of the rotated registry minus that of the parallel registry equals 2r(r − (√3 − 1)). -/
theorem rotated_sq_misfit_sub_parallel_sq_misfit (r : ℝ) (hr : 0 < r) :
    (√3 * r - 1) ^ 2 - (r - 1) ^ 2 = 2 * r * (r - (√3 - 1)) := by
  grind

/-- The rotated misfit of the alloy is the mean of the rotated misfits of AlN and GaN, weighted by y and 1 − y. -/
theorem alloy_rotated_misfit_eq_weighted_mean (ls lA lB y : ℝ) (hls : 0 < ls) (hlA : 0 < lA) (hlB : 0 < lB) (hy : 0 < y) :
    √3 * (y * lA + (1 - y) * lB) / ls - 1 = y * (√3 * lA / ls - 1) + (1 - y) * (√3 * lB / ls - 1) := by
  ring

/-- The derivative of the alloy's rotated misfit with respect to the aluminium fraction is −√3 times the difference of the GaN and AlN lattice constants, lB − lA, divided by the sapphire constant. -/
theorem deriv_alloy_rotated_misfit_wrt_al_fraction (ls lA lB y : ℝ) (hls : 0 < ls) (hlA : 0 < lA) (hlB : 0 < lB) (hy : 0 < y) :
    deriv (fun y ↦ √3 * (y * lA + (1 - y) * lB) / ls - 1) y = (-√3) * (lB - lA) / ls := by
  have hder : HasDerivAt (fun y ↦ √3 * (y * lA + (1 - y) * lB) / ls - 1) _ y :=
    (((((hasDerivAt_id' _).mul_const lA).fun_add (((hasDerivAt_id' _).const_sub 1).mul_const lB)).const_mul (√3)).div_const ls).sub_const 1
  rw [hder.deriv]
  ring

end LatticeMisfitOfACPlane
